import Mathlib

/-!
# Thermophoresis of a sphere with a temperature jump at its surface

A force-free sphere of radius ra drifts through a gas with a distant temperature gradient G, driven by thermal creep. Premises are heat conduction, steady Stokes flow, linearity in G, and the surface condition T_gas − T_sphere = ℓ ∂T_gas/∂n (jump length ℓ, outward normal n).

Here r is the distance from the centre, th the polar angle, and Vs the sphere's velocity along the polar axis. Where the distant gas rests, the flow is taken as u_r = Vs cos(th) (ra/r)³, u_θ = (Vs/2) sin(th) (ra/r)³.

Further, es = ℓ/ra, and ks is the sphere's thermal conductivity divided by the gas's. The drift velocity is v = −2Kν g G/T (creep coefficient K, kinematic viscosity ν, mean temperature T), with g = (1 + es·ks)/(2 + ks + 2·es·ks) taken as given. Epstein's velocity v₀ corresponds to es = 0, where g = 1/(2 + ks).
-/

open Real

namespace ThermophoresisOfASphereWithA

/-- The divergence of the flow (u_r, u_θ), written in spherical coordinates, vanishes off the polar axis. -/
theorem drift_flow_divergence_free (r ra Vs th : ℝ) (hr : 0 < r) (hra : 0 < ra) (hVs : 0 < Vs) (hth : 0 < th)
    (hne : r * sin th ≠ 0) :
    deriv (fun r ↦ r ^ 2 * (Vs * cos th * ra ^ 3 / r ^ 3)) r / r ^ 2 + deriv (fun th ↦ sin th * (Vs / 2 * sin th * ra ^ 3 / r ^ 3)) th / (r * sin th) = 0 := by
  have hder1 : HasDerivAt (fun r ↦ r ^ 2 * (Vs * cos th * ra ^ 3 / r ^ 3)) _ r :=
    ((hasDerivAt_id' _).fun_pow 2).fun_mul ((hasDerivAt_const _ (Vs * cos th * ra ^ 3)).fun_div ((hasDerivAt_id' _).fun_pow 3) (by positivity))
  have hder2 : HasDerivAt (fun th ↦ sin th * (Vs / 2 * sin th * ra ^ 3 / r ^ 3)) _ th :=
    (hasDerivAt_id' _).sin.fun_mul ((((hasDerivAt_id' _).sin.const_mul (Vs / 2)).mul_const (ra ^ 3)).div_const (r ^ 3))
  rw [hder1.deriv, hder2.deriv]
  grind

/-- The flow satisfies ∂(r u_θ)/∂r − ∂u_r/∂th = 0, so the azimuthal component of its curl vanishes. -/
theorem drift_flow_curl_free (r ra Vs th : ℝ) (hr : 0 < r) (hra : 0 < ra) (hVs : 0 < Vs) (hth : 0 < th) :
    deriv (fun r ↦ r * (Vs / 2 * sin th * ra ^ 3 / r ^ 3)) r - deriv (fun th ↦ Vs * cos th * ra ^ 3 / r ^ 3) th = 0 := by
  have hder1 : HasDerivAt (fun r ↦ r * (Vs / 2 * sin th * ra ^ 3 / r ^ 3)) _ r :=
    (hasDerivAt_id' _).fun_mul ((hasDerivAt_const _ (Vs / 2 * sin th * ra ^ 3)).fun_div ((hasDerivAt_id' _).fun_pow 3) (by positivity))
  have hder2 : HasDerivAt (fun th ↦ Vs * cos th * ra ^ 3 / r ^ 3) _ th :=
    (((hasDerivAt_id' _).cos.const_mul Vs).mul_const (ra ^ 3)).div_const (r ^ 3)
  rw [hder1.deriv, hder2.deriv]
  field_simp
  ring

/-- The relative change of the drift velocity due to the temperature jump, v/v₀ − 1 = g·(2 + ks) − 1, equals es·ks²/(2 + ks + 2·es·ks). -/
theorem relative_drift_correction_from_jump (es ks g : ℝ) (hes : 0 < es) (hks : 0 < ks)
    (eg : g = (1 + es * ks) / (2 + ks + 2 * es * ks)) :
    g * (2 + ks) - 1 = es * ks ^ 2 / (2 + ks + 2 * es * ks) := by
  subst eg
  field_simp
  ring

/-- The derivative of ln g with respect to es at es = 0 is ks²/(2 + ks). This is the coefficient of es in the first-order relative correction to the drift. -/
theorem first_order_jump_coefficient (ks : ℝ) (hks : 0 < ks) (hne : 2 + ks + 2 * 0 * ks ≠ 0) :
    deriv (fun es ↦ log ((1 + es * ks) / (2 + ks + 2 * es * ks))) 0 = ks ^ 2 / (2 + ks) := by
  have hder : HasDerivAt (fun es ↦ log ((1 + es * ks) / (2 + ks + 2 * es * ks))) _ 0 :=
    ((((hasDerivAt_id' _).mul_const ks).const_add 1).fun_div ((((hasDerivAt_id' _).const_mul 2).mul_const ks).const_add (2 + ks)) (by positivity)).log (by positivity)
  rw [hder.deriv]
  field_simp
  ring

/-- The factor g equals Epstein's factor 1/(2 + ks) with ks replaced by the effective conductivity ratio 1/(1/ks + es). -/
theorem drift_factor_is_epstein_with_effective_conductivity (es ks g : ℝ) (hes : 0 < es) (hks : 0 < ks)
    (eg : g = (1 + es * ks) / (2 + ks + 2 * es * ks)) :
    g = 1 / (2 + 1 / (1 / ks + es)) := by
  subst eg
  field_simp
  ring

/-- At the surface r = ra, the shear rate r ∂(u_θ/r)/∂r + (1/r) ∂u_r/∂th of the flow equals −3·Vs·sin(th)/ra. -/
theorem shear_rate_at_sphere_surface (ra Vs th : ℝ) (hra : 0 < ra) (hVs : 0 < Vs) (hth : 0 < th) :
    ra * deriv (fun r ↦ Vs / 2 * sin th * ra ^ 3 / r ^ 3 / r) ra + deriv (fun th ↦ Vs * cos th * ra ^ 3 / ra ^ 3) th / ra = (-3) * Vs * sin th / ra := by
  have hder1 : HasDerivAt (fun r ↦ Vs / 2 * sin th * ra ^ 3 / r ^ 3 / r) _ ra :=
    ((hasDerivAt_const _ (Vs / 2 * sin th * ra ^ 3)).fun_div ((hasDerivAt_id' _).fun_pow 3) (by positivity)).fun_div (hasDerivAt_id' _) (by positivity)
  have hder2 : HasDerivAt (fun th ↦ Vs * cos th * ra ^ 3 / ra ^ 3) _ th :=
    (((hasDerivAt_id' _).cos.const_mul Vs).mul_const (ra ^ 3)).div_const (ra ^ 3)
  rw [hder1.deriv, hder2.deriv]
  field_simp
  ring

end ThermophoresisOfASphereWithA
